import Mathlib

/-!
# McWeeny purification: one step acting on an eigenvalue

Density-matrix purification finds the projector on the occupied orbitals of a fixed, real symmetric Fock matrix in an orthonormal basis, without diagonalisation. Round-off is left out. The starting matrix is linear in the Fock matrix and has its eigenvalues in [0, 1]. A McWeeny step replaces the matrix D by 3D² − 2D³, so each eigenvalue moves independently of the others.

Here x is an eigenvalue of D before a step, and fx = 3x² − 2x³ is its value after the step. The centred variable is y = 2x − 1, so that x = (1 + y)/2, and gy stands for (3y − y³)/2. The product u = x(1 − x) is the eigenvalue's contribution to the residual Tr(D − D²). The theorems are algebraic identities for real numbers, stated for y > 0 or x > 0.
-/

open Real

namespace McweenyPurificationOneStepActingOn

/-- For y > 0, applying a McWeeny step to the eigenvalue (1 + y)/2 and converting the result to the centred variable gives gy = (3y − y³)/2. -/
theorem mcweeny_step_in_centred_variable (y gy : ℝ) (hy : 0 < y) (egy : gy = (3 * y - y ^ 3) / 2) :
    2 * (3 * ((1 + y) / 2) ^ 2 - 2 * ((1 + y) / 2) ^ 3) - 1 = gy := by
  subst egy
  ring

/-- For an eigenvalue x > 0, the complement 1 − fx of its value after a McWeeny step factorises as (1 − x)²(1 + 2x). -/
theorem complement_of_eigenvalue_after_mcweeny_step (x fx : ℝ) (hx : 0 < x) (efx : fx = 3 * x ^ 2 - 2 * x ^ 3) :
    1 - fx = (1 - x) ^ 2 * (1 + 2 * x) := by
  subst efx
  ring

/-- For an eigenvalue x > 0 with residual contribution u = x(1 − x), the contribution after a McWeeny step is fx(1 − fx) = 3u² + 4u³. -/
theorem residual_contribution_after_mcweeny_step (x fx : ℝ) (hx : 0 < x) (efx : fx = 3 * x ^ 2 - 2 * x ^ 3) :
    fx * (1 - fx) = 3 * (x * (1 - x)) ^ 2 + 4 * (x * (1 - x)) ^ 3 := by
  subst efx
  ring

end McweenyPurificationOneStepActingOn
